import Mathlib

/-!
# Two-stream model of free-molecular flow through a tube

Gas flows steadily from a reservoir into a vacuum through a straight circular tube, without collisions between molecules. A model describes the flow by two opposed streams. Lengths are in units of the tube diameter: x is the tube length, z the distance from the entrance, and ell a constant such that the wall reverses the fraction dz/ell of each stream over a length dz. All three are positive. Jp and Jm are the forward and backward flows at z, in units of the rate at which molecules enter, and Wm is the model's transmission probability. The theorems take as given the expressions Wm = 1/(1 + x/ell), Jp = 1 − Wm·z/ell and Jm = Jp − Wm, which also appear written out. The mean of the streams, (Jp + Jm)/2, is taken as 1 in the reservoir and 0 in the vacuum.
-/

open Real

namespace TwoStreamModelOfFreeMolecular

/-- The forward flow Jp = 1 − Wm·z/ell satisfies dJp/dz = −(Jp − Jm)/ell. -/
theorem forward_flow_satisfies_stream_equation (x z ell Wm Jp Jm : ℝ) (hx : 0 < x) (hz : 0 < z) (hell : 0 < ell)
    (eWm : Wm = 1 / (1 + x / ell)) (eJp : Jp = 1 - Wm * z / ell) (eJm : Jm = Jp - Wm) :
    deriv (fun z ↦ 1 - 1 / (1 + x / ell) * z / ell) z = (-(Jp - Jm)) / ell := by
  subst eJm eJp eWm
  have hder : HasDerivAt (fun z ↦ 1 - 1 / (1 + x / ell) * z / ell) _ z :=
    (((hasDerivAt_id' _).const_mul (1 / (1 + x / ell))).div_const ell).const_sub 1
  rw [hder.deriv]
  ring

/-- The backward flow Jm = 1 − Wm·z/ell − Wm satisfies dJm/dz = −(Jp − Jm)/ell. -/
theorem backward_flow_satisfies_stream_equation (x z ell Wm Jp Jm : ℝ) (hx : 0 < x) (hz : 0 < z) (hell : 0 < ell)
    (eWm : Wm = 1 / (1 + x / ell)) (eJp : Jp = 1 - Wm * z / ell) (eJm : Jm = Jp - Wm) :
    deriv (fun z ↦ 1 - 1 / (1 + x / ell) * z / ell - 1 / (1 + x / ell)) z = (-(Jp - Jm)) / ell := by
  subst eJm eJp eWm
  have hder : HasDerivAt (fun z ↦ 1 - 1 / (1 + x / ell) * z / ell - 1 / (1 + x / ell)) _ z :=
    ((((hasDerivAt_id' _).const_mul (1 / (1 + x / ell))).div_const ell).const_sub 1).sub_const (1 / (1 + x / ell))
  rw [hder.deriv]
  ring

/-- At the exit, z = x, the forward flow equals the model's transmission Wm = 1/(1 + x/ell). -/
theorem forward_flow_at_exit_eq_transmission (x ell Wm : ℝ) (hx : 0 < x) (hell : 0 < ell) (eWm : Wm = 1 / (1 + x / ell)) :
    1 - 1 / (1 + x / ell) * x / ell = Wm := by
  subst eWm
  field_simp
  ring

/-- At the entrance, z = 0, the mean of the two streams lies Wm/2 below the reservoir value 1. -/
theorem entrance_drop_eq_half_transmission (x ell Wm : ℝ) (hx : 0 < x) (hell : 0 < ell) (eWm : Wm = 1 / (1 + x / ell)) :
    1 - (1 - 1 / (1 + x / ell) * 0 / ell + (1 - 1 / (1 + x / ell) * 0 / ell - 1 / (1 + x / ell))) / 2 = Wm / 2 := by
  subst eWm
  ring

/-- At the exit, z = x, the mean of the two streams equals Wm/2, which is its drop to the vacuum value 0. -/
theorem exit_drop_eq_half_transmission (x ell Wm : ℝ) (hx : 0 < x) (hell : 0 < ell) (eWm : Wm = 1 / (1 + x / ell)) :
    (1 - 1 / (1 + x / ell) * x / ell + (1 - 1 / (1 + x / ell) * x / ell - 1 / (1 + x / ell))) / 2 = Wm / 2 := by
  subst eWm
  field_simp
  ring

/-- The drops Wm/2 at the entrance, Wm·x/ell along the wall and Wm/2 at the exit add up to 1. -/
theorem entrance_wall_and_exit_drops_sum_to_one (x ell Wm : ℝ) (hx : 0 < x) (hell : 0 < ell) (eWm : Wm = 1 / (1 + x / ell)) :
    Wm / 2 + Wm * x / ell + Wm / 2 = 1 := by
  subst eWm
  field_simp
  ring

/-- The derivative of the model's transmission 1/(1 + x/ell) with respect to the tube length x is −1/ell at x = 0. -/
theorem model_transmission_slope_at_zero_length (ell : ℝ) (hell : 0 < ell) (hne : 1 + 0 / ell ≠ 0) :
    deriv (fun x ↦ 1 / (1 + x / ell)) 0 = (-1) / ell := by
  have hder : HasDerivAt (fun x ↦ 1 / (1 + x / ell)) _ 0 :=
    (hasDerivAt_const _ 1).fun_div (((hasDerivAt_id' _).div_const ell).const_add 1) (by positivity)
  rw [hder.deriv]
  ring

end TwoStreamModelOfFreeMolecular
